import Mathlib

/-!
# Deflection of a crystal growth interface by side heat loss

A cylindrical crystal of radius RR and constant conductivity kk is pulled steadily from its melt, losing uniform side heat flux qq. The interface is the melting isotherm; melt flux and latent heat supply kk·GG per horizontal area. cw is volumetric heat capacity times pulling speed, r radial distance, hdim leading-order interface height, and z height above the interface edge (in units of RR when used with rho = r/RR).

The expansion parameter is ep = qq/(kk·GG); the Péclet number is p·ep = cw·RR/kk. To first order, temperature above melting, divided by GG·RR, is −z+ep·u₁, with u₁ = (1−p/2)z²+(1−rho²)/2, and the scaled interface height is ep·eta1. The deflection is centre height minus edge height. Ss stands for Σ[1−1/J₀(λ)]/λ³ over the positive zeros λ of the Bessel function J₁. Nonuniform fluxes multiply qq by 1+gam·height/RR and kk·GG by 1+mm1·(2rho²−1).
-/

open Real

namespace DeflectionOfACrystalGrowthInterface

/-- The first-order temperature correction u₁ has zero derivative with respect to the scaled height z at z = 0, which is the interface heat balance at first order. -/
theorem first_order_temperature_correction_has_zero_axial_derivative_at_base (rho p : ℝ) (hrho : 0 < rho) (hp : 0 < p) :
    deriv (fun z ↦ (1 - p / 2) * z ^ 2 + (1 - rho ^ 2) / 2) 0 = 0 := by
  have hder : HasDerivAt (fun z ↦ (1 - p / 2) * z ^ 2 + (1 - rho ^ 2) / 2) _ 0 :=
    (((hasDerivAt_id' _).fun_pow 2).const_mul (1 - p / 2)).add_const ((1 - rho ^ 2) / 2)
  rw [hder.deriv]
  ring

/-- On the paraboloid z = ep·eta1, with eta1 = (1 − rho²)/2, the scaled first-order temperature −z + ep·u₁ differs from its melting value 0 by exactly ep³(1 − p/2)·eta1². -/
theorem scaled_temperature_on_paraboloid_is_cubic_in_ep (rho ep p eta1 : ℝ) (hrho : 0 < rho) (hep : 0 < ep) (hp : 0 < p)
    (eeta1 : eta1 = (1 - rho ^ 2) / 2) :
    (-(ep * eta1)) + ep * ((1 - p / 2) * (ep * eta1) ^ 2 + (1 - rho ^ 2) / 2) = ep ^ 3 * (1 - p / 2) * eta1 ^ 2 := by
  subst eeta1
  ring

/-- For the first-order temperature in dimensional form, the outward conductive flux −kk·∂T/∂r at the side surface r = RR equals qq at every height z > 0. -/
theorem first_order_temperature_satisfies_side_flux_condition (z kk GG qq RR cw : ℝ) (hz : 0 < z) (hkk : 0 < kk) (hGG : 0 < GG) (hqq : 0 < qq)
    (hRR : 0 < RR) (hcw : 0 < cw) :
    (-kk) * deriv (fun r ↦ (-GG) * z + qq * (RR ^ 2 - r ^ 2) / (2 * kk * RR) + (qq / (kk * RR) - cw * GG / (2 * kk)) * z ^ 2) RR = qq := by
  have hder : HasDerivAt (fun r ↦ (-GG) * z + qq * (RR ^ 2 - r ^ 2) / (2 * kk * RR) + (qq / (kk * RR) - cw * GG / (2 * kk)) * z ^ 2) _ RR :=
    ((((((hasDerivAt_id' _).fun_pow 2).const_sub (RR ^ 2)).const_mul qq).div_const (2 * kk * RR)).const_add ((-GG) * z)).add_const ((qq / (kk * RR) - cw * GG / (2 * kk)) * z ^ 2)
  rw [hder.deriv]
  field_simp
  ring

/-- The first-order temperature excess over melting on the plane z = 0, divided by the axial gradient magnitude GG, equals the parabolic interface height hdim = qq(RR² − r²)/(2·kk·GG·RR). -/
theorem temperature_excess_at_base_over_gradient_eq_interface_height (r kk GG qq RR cw hdim : ℝ) (hr : 0 < r) (hkk : 0 < kk) (hGG : 0 < GG) (hqq : 0 < qq)
    (hRR : 0 < RR) (hcw : 0 < cw) (ehdim : hdim = qq * (RR ^ 2 - r ^ 2) / (2 * kk * GG * RR)) :
    ((-GG) * 0 + qq * (RR ^ 2 - r ^ 2) / (2 * kk * RR) + (qq / (kk * RR) - cw * GG / (2 * kk)) * 0 ^ 2) / GG = hdim := by
  subst ehdim
  ring

/-- The parabolic interface height has the derivative −qq/(kk·GG) with respect to r at the edge r = RR. -/
theorem edge_slope_of_parabolic_interface (kk GG qq RR : ℝ) (hkk : 0 < kk) (hGG : 0 < GG) (hqq : 0 < qq) (hRR : 0 < RR) :
    deriv (fun r ↦ qq * (RR ^ 2 - r ^ 2) / (2 * kk * GG * RR)) RR = (-qq) / (kk * GG) := by
  have hder : HasDerivAt (fun r ↦ qq * (RR ^ 2 - r ^ 2) / (2 * kk * GG * RR)) _ RR :=
    ((((hasDerivAt_id' _).fun_pow 2).const_sub (RR ^ 2)).const_mul qq).div_const (2 * kk * GG * RR)
  rw [hder.deriv]
  field_simp
  ring

/-- In units of RR, the leading deflection ep/2 and the second-order term 4(2 − p/2)·Ss·ep² add up to ep/2 times the factor 1 + 4·Ss·(4·ep − p·ep). -/
theorem deflection_through_second_order_factorizes (ep p Ss : ℝ) (hep : 0 < ep) (hp : 0 < p) (hSs : 0 < Ss) :
    ep / 2 + ep ^ 2 * 4 * (2 - p / 2) * Ss = ep / 2 * (1 + 4 * Ss * (4 * ep - p * ep)) := by
  ring

/-- For positive gam and mm1, the expression ep·[1/2 + (4b + 2·gam)·Ss] with b = −2·mm1/ep, the first-order deflection in units of RR for nonuniform fluxes, equals (ep/2)(1 + 4·Ss·gam) − 8·Ss·mm1. -/
theorem first_order_deflection_with_nonuniform_fluxes_rearranged (ep Ss gam mm1 : ℝ) (hep : 0 < ep) (hSs : 0 < Ss) (hgam : 0 < gam) (hmm1 : 0 < mm1) :
    ep * (1 / 2 + (4 * ((-2) * mm1 / ep) + 2 * gam) * Ss) = ep / 2 * (1 + 4 * Ss * gam) - 8 * Ss * mm1 := by
  field_simp
  ring

end DeflectionOfACrystalGrowthInterface
